import Mathlib

/-!
# Avalanche ionisation in a triangular field: electron current and slope of the ionisation exponent

In a reverse-biased abrupt p⁺n junction with uniform doping, the field magnitude falls linearly with depth x: E(x) = Em·(1 − x/Ww), where Em is the peak field at the junction x = 0 and Ww is the depleted width. The electron and hole impact ionisation coefficients are taken as an·exp(−bb/E) and ap·exp(−bb/E), with constant prefactors an and ap and a shared field constant bb. The variable tau is the integral of exp(−bb/E) over depth from 0 to x. Electrons drift toward x = Ww and holes toward x = 0. In a steady state without recombination or other generation, the magnitudes of their current densities add to a constant J, and the electron share f = Jₙ/J obeys df/dtau = (an − ap)·f + ap. With no electrons injected, f = 0 at tau = 0.
-/

open Real

namespace AvalancheIonisationInATriangularField

/-- For positive, unequal prefactors an and ap, the electron share of the current f = ap·(exp((an − ap)·tau) − 1)/(an − ap) satisfies df/dtau = (an − ap)·f + ap at every tau > 0. -/
theorem electron_current_share_solves_ionisation_equation (an ap tau : ℝ) (han : 0 < an) (hap : 0 < ap) (htau : 0 < tau) (hne : an - ap ≠ 0) :
    deriv (fun tau ↦ ap * (exp ((an - ap) * tau) - 1) / (an - ap)) tau = (an - ap) * (ap * (exp ((an - ap) * tau) - 1) / (an - ap)) + ap := by
  have hder : HasDerivAt (fun tau ↦ ap * (exp ((an - ap) * tau) - 1) / (an - ap)) _ tau :=
    ((((hasDerivAt_id' _).const_mul (an - ap)).exp.sub_const 1).const_mul ap).div_const (an - ap)
  rw [hder.deriv]
  field_simp
  ring

/-- In the triangular field, the derivative of the ionisation exponent bb/E(x) with respect to depth x equals (bb/Em)/Ww at the junction x = 0. -/
theorem ionisation_exponent_slope_at_junction (Em Ww bb : ℝ) (hEm : 0 < Em) (hWw : 0 < Ww) (hbb : 0 < bb) (hne : Em * (1 - 0 / Ww) ≠ 0) :
    deriv (fun x ↦ bb / (Em * (1 - x / Ww))) 0 = bb / Em / Ww := by
  have hder : HasDerivAt (fun x ↦ bb / (Em * (1 - x / Ww))) _ 0 :=
    (hasDerivAt_const _ bb).fun_div ((((hasDerivAt_id' _).div_const Ww).const_sub 1).const_mul Em) (by positivity)
  rw [hder.deriv]
  grind

end AvalancheIonisationInATriangularField
